import Mathlib

/-!
# Source-line rise between metal straps in a common-ground NOR array

A source line has nodes 0,…,m, one pitch apart, with resistance r per pitch and grounded straps at both ends. Cells inject prescribed steady currents Iⱼ, so the potentials at interior nodes obey 2Vⱼ − Vⱼ₋₁ − Vⱼ₊₁ = rIⱼ. One cell at node j conducting I raises its source by Ir·j(m−j)/m. With all cells conducting I, the rise is Ir·j(m−j)/2. The theorems are algebraic steps over the reals, with resistances in units of r and potentials in units of Ir.

The variable ms is the strap spacing m, and js and y are the position j, all measured in pitches. The variable x is also m, except in peak_ratio_for_even_interior_cell_count, where it is the number N = m − 1 of cells strictly between the straps.
-/

open Real

namespace SourceLineRiseBetweenMetalStraps

/-- The two paths from a cell to the straps, with resistances js and ms − js, have the parallel resistance js(ms − js)/ms. -/
theorem parallel_resistance_to_straps (ms js : ℝ) (hms : 0 < ms) (hjs : 0 < js) (hne : 1 / js + 1 / (ms - js) ≠ 0)
    (hne1 : ms - js ≠ 0) :
    1 / (1 / js + 1 / (ms - js)) = js * (ms - js) / ms := by
  grind

/-- The position factor y(x − y) of the source rise equals x²/4 minus the squared distance of the node from the midpoint x/2. -/
theorem position_factor_completed_square (x y : ℝ) (hx : 0 < x) (hy : 0 < y) :
    y * (x - y) = x ^ 2 / 4 - (y - x / 2) ^ 2 := by
  ring

/-- For one conducting cell at position (x + 1)/2, a node nearest the middle when x is odd, the expression for its source rise equals (x² − 1)/(4x). -/
theorem single_cell_rise_next_to_midpoint (x : ℝ) (hx : 0 < x) :
    (x + 1) / 2 * (x - (x + 1) / 2) / x = (x ^ 2 - 1) / (4 * x) := by
  ring

/-- Twice the value of the parabola y(x − y) minus its values at the neighbouring positions y − 1 and y + 1 equals 2. This is the node equation, multiplied by 2, for the profile y(x − y)/2 with all cells conducting. -/
theorem parabolic_profile_satisfies_node_equation (x y : ℝ) (hx : 0 < x) (hy : 0 < y) :
    2 * y * (x - y) - (y - 1) * (x - y + 1) - (y + 1) * (x - y - 1) = 2 := by
  ring

/-- The profile with all cells conducting has the value x²/8 at the midpoint x/2, which is a node when x is even. -/
theorem all_cells_rise_at_midpoint (x : ℝ) (hx : 0 < x) :
    x / 2 * (x - x / 2) / 2 = x ^ 2 / 8 := by
  ring

/-- The profile with all cells conducting has the value (x² − 1)/8 at position (x − 1)/2, a node nearest the middle when x is odd. -/
theorem all_cells_rise_next_to_midpoint (x : ℝ) (hx : 0 < x) :
    (x - 1) / 2 * (x - (x - 1) / 2) / 2 = (x ^ 2 - 1) / 8 := by
  ring

/-- The ratio of ((x + 1)² − 1)/8, the peak rise for an even number x of cells strictly between the straps, all conducting, to x²/8 equals 1 + 2/x. -/
theorem peak_ratio_for_even_interior_cell_count (x : ℝ) (hx : 0 < x) :
    ((x + 1) ^ 2 - 1) / x ^ 2 = 1 + 2 / x := by
  field_simp
  ring

/-- The midpoint rise x²/8 with all cells conducting exceeds the rise x/4 with only the midpoint cell conducting by x(x − 2)/8. -/
theorem midpoint_rise_all_cells_minus_single_cell (x : ℝ) (hx : 0 < x) :
    x ^ 2 / 8 - x / 4 = x * (x - 2) / 8 := by
  ring

end SourceLineRiseBetweenMetalStraps
